import Mathlib

/-!
# Gaussian variational treatment of coupled quartic oscillators

Each cell of a soft-mode model holds a coordinate x of mass M (Ms) in the potential gx⁴ (g is gs); cells couple bilinearly with total strength J. The free energy is bounded using independent harmonic trial oscillators of frequency Ω (Om), making x Gaussian with mean x̄ (xb) and variance s (sv). The symbol hb is ħ. At zero temperature s = ħ/(2MΩ), and the trial kinetic energy is ħ²/(8Ms).

At zero field, a polar stationary point (x̄ ≠ 0) of the bound obeys J = 4gx̄² + 12gs and MΩ² = 12g(x̄² + s). Define Ω₀³ = 6għ/M², s₀ = ħ/(2MΩ₀), κ₀ = MΩ₀² and u = s/s₀. Since MΩ² ≥ ħ²/(4Ms²), a polar solution requires J/κ₀ ≥ (2u + 1/u²)/3. These relations are taken as premises; the theorems check algebraic steps, with all variables positive.
-/

open Real

namespace GaussianVariationalTreatmentOfCoupledQuartic

/-- With the zero-temperature variance s = ħ/(2MΩ), the trial kinetic energy ħ²/(8Ms) equals ħΩ/4. -/
theorem trial_kinetic_energy_at_zero_temperature (Om Ms hb : ℝ) (hOm : 0 < Om) (hMs : 0 < Ms) (hhb : 0 < hb) :
    hb ^ 2 / (8 * Ms * (hb / (2 * Ms * Om))) = hb * Om / 4 := by
  field_simp
  ring

/-- With 12g(x̄² + s) substituted for MΩ², the expression 8gs + MΩ²/3 equals 4gx̄² + 12gs, the value of the coupling J at a zero-field polar stationary point. -/
theorem polar_coupling_expressions_agree (xb sv gs : ℝ) (hxb : 0 < xb) (hsv : 0 < sv) (hgs : 0 < gs) :
    8 * gs * sv + 12 * gs * (xb ^ 2 + sv) / 3 = 4 * gs * xb ^ 2 + 12 * gs * sv := by
  ring

/-- For a variance ratio u > 0, the lower bound (2u + 1/u²)/3 on J/κ₀ for a polar solution differs from 1 by (u − 1)²(2u + 1)/(3u²). -/
theorem polar_coupling_bound_minus_one_factorization (u : ℝ) (hu : 0 < u) :
    (2 * u + 1 / u ^ 2) / 3 - 1 = (u - 1) ^ 2 * (2 * u + 1) / (3 * u ^ 2) := by
  field_simp
  ring

end GaussianVariationalTreatmentOfCoupledQuartic
